import Mathlib

/-!
# Threshold couplings of a fully depleted silicon-on-insulator film

A fully depleted silicon-on-insulator film lies between two ideal gates. The electrostatics is one-dimensional, with uncharged oxides and interfaces and no mobile charge. The film has thickness ts, absolute permittivity es and uniform charge density −qn. With front and back surface potentials pf and pb, Poisson's equation gives ψ(x) = pf + (pb−pf)x/ts − qn·x(ts−x)/(2es) at depth x.

The capacitances per area of front oxide, film and buried oxide are cf, cs and cb. Each surface reaches threshold at a fixed potential, the opposite surface being depleted. The front threshold has slope −gfs against back gate voltage, the back threshold slope −gbs against front gate voltage. Psym is their product; the formulas for gfs, gbs and Psym enter as hypotheses. At fixed potential at fractional depth ξ = x/ts, front against back gate voltage has slope m(ξ) = −(1/cf+ξ/cs)/(1/cb+(1−ξ)/cs).
-/

open Real

namespace ThresholdCouplingsOfAFullyDepleted

/-- At the front interface, x = 0, the potential profile ψ takes the value pf. -/
theorem potential_at_front_surface (ts es qn pf pb : ℝ) (hts : 0 < ts) (hes : 0 < es) (hqn : 0 < qn) :
    pf + (pb - pf) * 0 / ts - qn * 0 * (ts - 0) / (2 * es) = pf := by
  ring

/-- At the back interface, x = ts, the potential profile ψ takes the value pb. -/
theorem potential_at_back_surface (ts es qn pf pb : ℝ) (hts : 0 < ts) (hes : 0 < es) (hqn : 0 < qn) :
    pf + (pb - pf) * ts / ts - qn * ts * (ts - ts) / (2 * es) = pb := by
  field_simp
  ring

/-- The displacement field −es·ψ′ at the front interface equals the film capacitance es/ts times pf − pb, plus half the magnitude qn·ts of the depletion charge per area. -/
theorem displacement_field_at_front_surface (ts es qn pf pb : ℝ) (hts : 0 < ts) (hes : 0 < es) (hqn : 0 < qn) :
    (-es) * deriv (fun x ↦ pf + (pb - pf) * x / ts - qn * x * (ts - x) / (2 * es)) 0 = es / ts * (pf - pb) + qn * ts / 2 := by
  have hder : HasDerivAt (fun x ↦ pf + (pb - pf) * x / ts - qn * x * (ts - x) / (2 * es)) _ 0 :=
    ((((hasDerivAt_id' _).const_mul (pb - pf)).div_const ts).const_add pf).fun_sub ((((hasDerivAt_id' _).const_mul qn).fun_mul ((hasDerivAt_id' _).const_sub ts)).div_const (2 * es))
  rw [hder.deriv]
  field_simp
  ring

/-- The displacement field −es·ψ′ at the back interface equals the film capacitance es/ts times pf − pb, minus half the magnitude qn·ts of the depletion charge per area. -/
theorem displacement_field_at_back_surface (ts es qn pf pb : ℝ) (hts : 0 < ts) (hes : 0 < es) (hqn : 0 < qn) :
    (-es) * deriv (fun x ↦ pf + (pb - pf) * x / ts - qn * x * (ts - x) / (2 * es)) ts = es / ts * (pf - pb) - qn * ts / 2 := by
  have hder : HasDerivAt (fun x ↦ pf + (pb - pf) * x / ts - qn * x * (ts - x) / (2 * es)) _ ts :=
    ((((hasDerivAt_id' _).const_mul (pb - pf)).div_const ts).const_add pf).fun_sub ((((hasDerivAt_id' _).const_mul qn).fun_mul ((hasDerivAt_id' _).const_sub ts)).div_const (2 * es))
  rw [hder.deriv]
  field_simp
  ring

/-- At mid-film the potential lies below the mean of the two surface potentials by qn·ts/(8·es/ts), the magnitude of the depletion charge per area over eight times the film capacitance. -/
theorem mid_film_potential_below_surface_mean (ts es qn pf pb : ℝ) (hts : 0 < ts) (hes : 0 < es) (hqn : 0 < qn) :
    (pf + pb) / 2 - (pf + (pb - pf) * (ts / 2) / ts - qn * (ts / 2) * (ts - ts / 2) / (2 * es)) = qn * ts / (8 * (es / ts)) := by
  field_simp
  ring

/-- The coupling product Psym = cs²/((cs + cf)(cs + cb)) equals 1/((1 + cf/cs)(1 + cb/cs)), written in the two ratios of oxide to film capacitance. -/
theorem coupling_product_in_capacitance_ratios (cf cb cs Psym : ℝ) (hcf : 0 < cf) (hcb : 0 < cb) (hcs : 0 < cs)
    (ePsym : Psym = cs ^ 2 / ((cs + cf) * (cs + cb))) :
    Psym = 1 / ((1 + cf / cs) * (1 + cb / cs)) := by
  subst ePsym
  field_simp

/-- The reciprocal of the coupling product exceeds 1 by the sum of the two ratios cf/cs and cb/cs plus their product. -/
theorem inverse_coupling_product_minus_one (cf cb cs Psym : ℝ) (hcf : 0 < cf) (hcb : 0 < cb) (hcs : 0 < cs)
    (ePsym : Psym = cs ^ 2 / ((cs + cf) * (cs + cb))) :
    1 / Psym - 1 = cf / cs + cb / cs + cf * cb / cs ^ 2 := by
  subst ePsym
  field_simp
  ring

/-- The slope m(0) of a line of constant front surface potential equals the front threshold slope −gfs, where gfs = cs·cb/(cf(cs + cb)). -/
theorem front_constant_potential_slope_eq_front_threshold_slope (cf cb cs gfs : ℝ) (hcf : 0 < cf) (hcb : 0 < cb) (hcs : 0 < cs)
    (hne : 1 / cb + (1 - 0) / cs ≠ 0) (egfs : gfs = cs * cb / (cf * (cs + cb))) :
    (-(1 / cf + 0 / cs)) / (1 / cb + (1 - 0) / cs) = -gfs := by
  subst egfs
  field_simp
  ring

/-- The reciprocal of the slope m(1) of a line of constant back surface potential equals the back threshold slope −gbs, where gbs = cs·cf/(cb(cs + cf)). -/
theorem inverse_back_constant_potential_slope_eq_back_threshold_slope (cf cb cs gbs : ℝ) (hcf : 0 < cf) (hcb : 0 < cb) (hcs : 0 < cs)
    (hne : (-(1 / cf + 1 / cs)) / (1 / cb + (1 - 1) / cs) ≠ 0)
    (hne1 : 1 / cb + (1 - 1) / cs ≠ 0) (egbs : gbs = cs * cf / (cb * (cs + cf))) :
    1 / ((-(1 / cf + 1 / cs)) / (1 / cb + (1 - 1) / cs)) = -gbs := by
  subst egbs
  field_simp
  ring

/-- The ratio m(0)/m(1) of the slopes of the lines of constant front and constant back surface potential equals the coupling product Psym = cs²/((cs + cf)(cs + cb)). -/
theorem coupling_product_eq_ratio_of_constant_potential_slopes (cf cb cs Psym : ℝ) (hcf : 0 < cf) (hcb : 0 < cb) (hcs : 0 < cs)
    (hne : (-(1 / cf + 1 / cs)) / (1 / cb + (1 - 1) / cs) ≠ 0)
    (hne1 : 1 / cb + (1 - 0) / cs ≠ 0) (hne2 : 1 / cb + (1 - 1) / cs ≠ 0)
    (ePsym : Psym = cs ^ 2 / ((cs + cf) * (cs + cb))) :
    (-(1 / cf + 0 / cs)) / (1 / cb + (1 - 0) / cs) / ((-(1 / cf + 1 / cs)) / (1 / cb + (1 - 1) / cs)) = Psym := by
  subst ePsym
  field_simp
  ring

end ThresholdCouplingsOfAFullyDepleted
